import Mathlib

/-!
# Serial correlation and the uncertainties of a Rietveld refinement

A Rietveld refinement fits Ps parameters to Ns powder-profile points by weighted least squares, assuming linearity and Gaussian errors. For independent errors and smooth profile derivatives, Vs approximates the variance of the residuals' Durbin–Watson statistic d.

If errors k points apart have correlation q^k (0 ≤ q < 1), then for large Ns the ratio of a parameter's true to least-squares variance lies between K₀[1 − 2·etas·q/(1−q)²] and K₀ = (1+q)/(1−q), and 1 − d/2 estimates q. Here etas = 1 − Σgᵢgᵢ₊₁/Σgᵢ², where gᵢ is the coefficient of point i's weighted error in the parameter's error.

In the theorem expressing K₀ through d, ms is d. In the peak derivatives, ms is the Gaussian's standard deviation, x the position and x0 the peak centre, all in scan steps; the factor 1/√(2π) is omitted.
-/

open Real

namespace SerialCorrelationAndTheUncertaintiesOf

/-- The quotient (Ns − 1)²/(Ns − Ps), whose denominator is the number of degrees of freedom of the fit, equals Ns + Ps − 2 plus the remainder (Ps − 1)²/(Ns − Ps). -/
theorem squared_step_count_over_degrees_of_freedom (Ns Ps : ℝ) (hNs : 0 < Ns) (hPs : 0 < Ps) (hne : Ns - Ps ≠ 0) :
    (Ns - 1) ^ 2 / (Ns - Ps) = Ns + Ps - 2 + (Ps - 1) ^ 2 / (Ns - Ps) := by
  field_simp
  ring

/-- With n = Ns − Ps, if the variance of the Durbin–Watson statistic is Vs = 2[6Ns − 8 − 4(Ns − 1)²/n]/[n(n + 2)], then it also equals 4[Ns − 2Ps − 2(Ps − 1)²/n]/[n(n + 2)]. -/
theorem durbin_watson_variance_rearranged (Ns Ps Vs : ℝ) (hNs : 0 < Ns) (hPs : 0 < Ps) (hne : (Ns - Ps) * (Ns - Ps + 2) ≠ 0)
    (hne1 : Ns - Ps ≠ 0)
    (eVs : Vs = 2 * (6 * Ns - 8 - 4 * (Ns - 1) ^ 2 / (Ns - Ps)) / ((Ns - Ps) * (Ns - Ps + 2))) :
    Vs = 4 * (Ns - 2 * Ps - 2 * (Ps - 1) ^ 2 / (Ns - Ps)) / ((Ns - Ps) * (Ns - Ps + 2)) := by
  subst eVs
  field_simp
  ring

/-- The lower bound on the ratio of true to least-squares variance, minus 1, factorises as 2q(1 + q)/(1 − q)³ times the difference (1 − q)²/(1 + q) − etas. -/
theorem variance_ratio_lower_bound_minus_one_factorised (q etas : ℝ) (hq : 0 < q) (hetas : 0 < etas) (hne : 1 - q ≠ 0) (hne1 : (1 - q) ^ 2 ≠ 0)
    (hne2 : (1 - q) ^ 3 ≠ 0) :
    (1 + q) / (1 - q) * (1 - 2 * etas * q / (1 - q) ^ 2) - 1 = 2 * q * (1 + q) / (1 - q) ^ 3 * ((1 - q) ^ 2 / (1 + q) - etas) := by
  field_simp
  ring

/-- Substituting the correlation estimate 1 − ms/2 for q, where ms is the Durbin–Watson statistic, turns the variance factor K₀ = (1 + q)/(1 − q) into (4 − ms)/ms. -/
theorem variance_factor_in_terms_of_durbin_watson (ms : ℝ) (hms : 0 < ms) (hne : 1 - (1 - ms / 2) ≠ 0) :
    (1 + (1 - ms / 2)) / (1 - (1 - ms / 2)) = (4 - ms) / ms := by
  ring

/-- The derivative of a Gaussian peak of standard deviation ms with respect to its centre x0, taken at x0 = 0, is the peak's value at x times x/ms². -/
theorem gaussian_peak_derivative_wrt_centre (x ms : ℝ) (hms : 0 < ms) :
    deriv (fun x0 ↦ exp ((-(x - x0) ^ 2) / (2 * ms ^ 2)) / ms) 0 = exp ((-x ^ 2) / (2 * ms ^ 2)) / ms * x / ms ^ 2 := by
  have hder : HasDerivAt (fun x0 ↦ exp ((-(x - x0) ^ 2) / (2 * ms ^ 2)) / ms) _ 0 :=
    ((((hasDerivAt_id' _).const_sub x).fun_pow 2).fun_neg.div_const (2 * ms ^ 2)).exp.div_const ms
  rw [hder.deriv]
  ring

/-- For a Gaussian peak of fixed area centred at 0, the derivative with respect to its standard deviation ms is the peak's value at x times (x²/ms² − 1)/ms. -/
theorem gaussian_peak_derivative_wrt_width (x ms : ℝ) (hms : 0 < ms) :
    deriv (fun ms ↦ exp ((-x ^ 2) / (2 * ms ^ 2)) / ms) ms = exp ((-x ^ 2) / (2 * ms ^ 2)) / ms * (x ^ 2 / ms ^ 2 - 1) / ms := by
  have hder : HasDerivAt (fun ms ↦ exp ((-x ^ 2) / (2 * ms ^ 2)) / ms) _ ms :=
    ((hasDerivAt_const _ (-x ^ 2)).fun_div (((hasDerivAt_id' _).fun_pow 2).const_mul 2) (by positivity)).exp.fun_div (hasDerivAt_id' _) (by positivity)
  rw [hder.deriv]
  field_simp
  ring

end SerialCorrelationAndTheUncertaintiesOf
